import Mathlib

/-!
# The factor v³/L in the time-of-flight signal of a number-density detector

In a crossed-beam reaction such as O(¹D) + H₂ → OH + H, a short pulse of products leaves the crossing point at time zero and flies freely to a detector. The detector has small solid angle ΔΩ and small depth ℓ, and each product inside it yields counts at a fixed rate k, so it measures number density.

In the theorems, Ls > 0 is the distance L to the detector, vs > 0 is the product's laboratory speed v, and ts is the arrival time t. Thus v = L/t, and Ls / vs is the flight time.

With f the number of products per unit volume of velocity space, the counts per unit speed are kℓΔΩ·v·f, and multiplying by −dv/dt gives the count rate. Alternatively, the count rate is k times the active volume L²ΔΩℓ times the number density f/t³.
-/

open Real

namespace TheFactorVLInThe

/-- For v(t) = L/t, the product of the speed and −dv/dt, evaluated at the arrival time t = L/v, equals v³/L. -/
theorem speed_times_speed_time_jacobian_eq_speed_cubed_div_distance (vs Ls : ℝ) (hvs : 0 < vs) (hLs : 0 < Ls) :
    (-(Ls / (Ls / vs))) * deriv (fun ts ↦ Ls / ts) (Ls / vs) = vs ^ 3 / Ls := by
  have hder : HasDerivAt (fun ts ↦ Ls / ts) _ (Ls / vs) :=
    (hasDerivAt_const _ Ls).fun_div (hasDerivAt_id' _) (by positivity)
  rw [hder.deriv]
  field_simp
  ring

/-- At the arrival time t = L/v, the factor L² from the active volume times the factor 1/t³ from the number density equals v³/L. -/
theorem distance_sq_div_flight_time_cubed_eq_speed_cubed_div_distance (vs Ls : ℝ) (hvs : 0 < vs) (hLs : 0 < Ls) :
    Ls ^ 2 / (Ls / vs) ^ 3 = vs ^ 3 / Ls := by
  field_simp

end TheFactorVLInThe
